import Mathlib

/-!
# One-centre and two-centre corrections to the dipole strength at the Cl₂ K edge

In a nonrelativistic model of K-edge absorption in Cl₂, an electron passes from degenerate g and u combinations of two non-overlapping hydrogenic 1s orbitals to an empty σu* orbital, taken to have hydrogenic 2p shape across each core. In Hartree atomic units, Zs is the nuclear charge Z, al the fine-structure constant α, kk the photon wavenumber k = αω for photon energy ω, and Rs the internuclear distance R. All are positive.

The one-centre expansion parameter is κ = 2k/(3Z), and the hydrogenic 1s threshold is ω = Z²/2. At order k², the orientation-averaged oscillator strength of the line from the g core orbital falls below its dipole value by two fractions: the one-centre loss 4κ² and the two-centre loss (kR)²/20. These expressions are taken as given; the theorems are algebraic consequences of them.
-/

open Real

namespace OneCentreAndTwoCentreCorrections

/-- At the hydrogenic 1s threshold, where the photon wavenumber is k = Z²α/2, the one-centre parameter κ = 2k/(3Z) equals Zα/3. -/
theorem one_centre_parameter_at_hydrogenic_threshold (Zs al : ℝ) (hZs : 0 < Zs) (hal : 0 < al) :
    2 * (Zs ^ 2 * al / 2) / (3 * Zs) = Zs * al / 3 := by
  field_simp

/-- The ratio of the two-centre loss (kR)²/20 to the one-centre loss 4κ², with κ = 2k/(3Z), equals 9(ZR)²/320, independent of the photon wavenumber k. -/
theorem two_centre_to_one_centre_loss_ratio (Zs kk Rs : ℝ) (hZs : 0 < Zs) (hkk : 0 < kk) (hRs : 0 < Rs) :
    (kk * Rs) ^ 2 / 20 / (4 * (2 * kk / (3 * Zs)) ^ 2) = 9 * (Zs * Rs) ^ 2 / 320 := by
  field_simp
  ring

end OneCentreAndTwoCentreCorrections
